import Mathlib

/-!
# DFT+U energy of a two-orbital channel: angular derivative and curvature in U

In a model of TiO₂, each independent channel couples one Ti d spin orbital to one oxygen orbital and holds one electron. Here eta is the d level minus the oxygen level, t the hopping (matrix element −t), and u the effective Hubbard parameter U. The angle th = θ sets the d occupation n = (1 − cos θ)/2. With the Dudarev term U·n(1 − n)/2, the channel energy, minimised at fixed n, is

e = eta·(1 − cos θ)/2 − t·sin θ + u·sin²θ/8.

Along a smooth branch of minima, the curvature of the energy in U is −g²/K. Here g = sin θ·cos θ/4 is the θ-derivative of the penalty sin²θ/8, and K, written hm, is ∂²e/∂θ² at the minimum. This curvature formula and the expression for hm are taken as given. The symbol km denotes the closed form of the curvature per channel.
-/

open Real

namespace DftUEnergyOfATwo

/-- For positive θ, u, t and eta, with sin θ and cos θ nonzero, the derivative of the channel energy with respect to θ equals sin θ·cos θ·[eta/(2 cos θ) − t/sin θ + u/4]. -/
theorem channel_energy_angle_derivative_factorises (th u t eta : ℝ) (hth : 0 < th) (hu : 0 < u) (ht : 0 < t) (heta : 0 < eta)
    (hne : 2 * cos th ≠ 0) (hne1 : sin th ≠ 0) :
    deriv (fun th ↦ eta * (1 - cos th) / 2 - t * sin th + u * (sin th) ^ 2 / 8) th = sin th * cos th * (eta / (2 * cos th) - t / sin th + u / 4) := by
  have hder : HasDerivAt (fun th ↦ eta * (1 - cos th) / 2 - t * sin th + u * (sin th) ^ 2 / 8) _ th :=
    (((((hasDerivAt_id' _).cos.const_sub 1).const_mul eta).div_const 2).fun_sub ((hasDerivAt_id' _).sin.const_mul t)).fun_add ((((hasDerivAt_id' _).sin.fun_pow 2).const_mul u).div_const 8)
  rw [hder.deriv]
  grind

/-- With g = sin θ·cos θ/4 and hm = (eta·sin³θ + 2t·cos³θ)/(2 sin θ·cos θ), the curvature expression −g²/hm equals km = −sin³θ·cos³θ/[8(eta·sin³θ + 2t·cos³θ)]. This holds for positive θ, t and eta and nonzero denominators. -/
theorem channel_curvature_expression_closed_form (th t eta hm km : ℝ) (hth : 0 < th) (ht : 0 < t) (heta : 0 < eta)
    (hne : 2 * sin th * cos th ≠ 0)
    (hne1 : 8 * (eta * (sin th) ^ 3 + 2 * t * (cos th) ^ 3) ≠ 0) (hne2 : hm ≠ 0)
    (ehm : hm = (eta * (sin th) ^ 3 + 2 * t * (cos th) ^ 3) / (2 * sin th * cos th))
    (ekm : km = (-(sin th) ^ 3) * (cos th) ^ 3 / (8 * (eta * (sin th) ^ 3 + 2 * t * (cos th) ^ 3))) :
    (-(sin th * cos th / 4) ^ 2) / hm = km := by
  subst ekm ehm
  field_simp
  ring

end DftUEnergyOfATwo
